import Mathlib

/-!
# Bond energies of a spin-1 lattice model for an adsorbed layer

Each site of a regular lattice is empty (S = 0) or holds one adsorbed unit in one of two equivalent orientations (S = ±1). A nearest-neighbour pair contributes −J1·S·S′ − K1·S²·S′² to the energy, and each site contributes D1·S². Here D1 is the energy of an isolated adsorbed unit minus the chemical potential of the reservoir. Every site has z1 nearest neighbours, and its site term is shared equally among its z1 bonds.

When the orientations do not interact (J1 = 0), summing over them replaces D1 by D1 − tau·ln 2, where tau = kT is Boltzmann's constant times temperature. The variables sa and sb describe the occupation of two neighbouring sites: +1 for occupied, −1 for empty, so that the occupation numbers are (1 + sa)/2 and (1 + sb)/2.
-/

open Real

namespace BondEnergiesOfASpinLattice

/-- The energy of a bond with one occupied and one empty site equals the average of the energies of the empty bond and the filled, aligned bond, plus (J1 + K1)/2. -/
theorem half_filled_bond_energy_eq_mean_add_half_coupling_sum (J1 K1 D1 z1 : ℝ) (hJ1 : 0 < J1) (hK1 : 0 < K1) (hD1 : 0 < D1) (hz1 : 0 < z1) :
    (-J1) * 1 * 0 - K1 * 1 ^ 2 * 0 ^ 2 + D1 / z1 * (1 ^ 2 + 0 ^ 2) = ((-J1) * 1 * 1 - K1 * 1 ^ 2 * 1 ^ 2 + D1 / z1 * (1 ^ 2 + 1 ^ 2) + ((-J1) * 0 * 0 - K1 * 0 ^ 2 * 0 ^ 2 + D1 / z1 * (0 ^ 2 + 0 ^ 2))) / 2 + (J1 + K1) / 2 := by
  ring

/-- For J1 = 0, the effective lattice-gas energy of a bond equals a constant plus the energy of an Ising bond with coupling K1/4 and its share of the field z1·K1/4 − (D1 − tau·ln 2)/2. -/
theorem lattice_gas_bond_energy_eq_ising_bond_energy (sa sb K1 D1 z1 tau : ℝ) (hK1 : 0 < K1) (hD1 : 0 < D1) (hz1 : 0 < z1) (htau : 0 < tau) :
    (-K1) * (1 + sa) * (1 + sb) / 4 + (D1 - tau * log 2) / z1 * ((1 + sa) / 2 + (1 + sb) / 2) = 2 / z1 * ((-z1) * K1 / 8 + (D1 - tau * log 2) / 2) - K1 / 4 * sa * sb - (z1 * K1 / 4 - (D1 - tau * log 2) / 2) / z1 * (sa + sb) := by
  field_simp
  ring

end BondEnergiesOfASpinLattice
